import Mathlib

/-!
# Open Dicke model: algebraic steps for stability, steady-state moments and effective temperature

N spins ½ with splitting v (ω₀) and total spin N/2 couple with strength g to a boson mode of frequency w (ω). Its amplitude decays at rate k (κ) into an empty Markovian bath; ħ and k_B are 1. For large N below threshold, H = ω(x²+p²)/2 + ω₀(X²+P²)/2 + 2gxX, with mode quadratures x, p and Holstein–Primakoff spin quadratures X, P.

Here ss is s = ω²+κ², and eps is ε = 1−4g²ω/(ω₀s), which vanishes at threshold. The steady-state moments ⟨x²⟩ and ⟨xX⟩ are cxx and cxX, nsym is the mode occupation n, and Tsym is the low-frequency effective temperature T_eff. Their closed forms enter as hypotheses. At finite N, the slow coordinate x acquires a quartic potential. In the closed-time-path action, x and xq are its classical and quantum fields, with x±xq/2 on the forward and backward branches.
-/

open Real

namespace OpenDickeModelAlgebraicStepsFor

/-- For the coefficients h₃ = 2κ, h₂ = s + ω₀², h₁ = 2κω₀² and h₀ = sω₀²ε of the characteristic polynomial of the linear dynamics, the Routh–Hurwitz combination h₁(h₃h₂ − h₁) − h₃²h₀ equals 4κ²ω₀²s(1 − ε). -/
theorem routh_hurwitz_combination_eq (w k v g ss eps : ℝ) (hw : 0 < w) (hk : 0 < k) (hv : 0 < v) (hg : 0 < g)
    (ess : ss = w ^ 2 + k ^ 2) (eeps : eps = 1 - 4 * g ^ 2 * w / (v * ss)) :
    2 * k * v ^ 2 * (2 * k * (ss + v ^ 2) - 2 * k * v ^ 2) - (2 * k) ^ 2 * ss * v ^ 2 * eps = 4 * k ^ 2 * v ^ 2 * ss * (1 - eps) := by
  subst eeps ess
  ring

/-- The steady-state expressions n = g²/(2ωω₀ε) and ⟨xX⟩ = −g/(2ω₀ε) satisfy n = −(g/ω)⟨xX⟩. -/
theorem occupation_in_terms_of_cross_correlation (w k v g ss eps cxX nsym : ℝ) (hw : 0 < w) (hk : 0 < k) (hv : 0 < v) (hg : 0 < g)
    (hne : 2 * v * eps ≠ 0) (hne1 : 2 * w * v * eps ≠ 0) (ess : ss = w ^ 2 + k ^ 2)
    (eeps : eps = 1 - 4 * g ^ 2 * w / (v * ss)) (ecxX : cxX = (-g) / (2 * v * eps))
    (ensym : nsym = g ^ 2 / (2 * w * v * eps)) :
    nsym = (-g) * cxX / w := by
  subst ensym ecxX eeps ess
  field_simp

/-- The steady-state expressions ⟨x²⟩ = 1/4 + 1/(4ε) and ⟨xX⟩ = −g/(2ω₀ε) satisfy ⟨x²⟩ − 1/2 = −(2gω/s)⟨xX⟩. -/
theorem excess_variance_in_terms_of_cross_correlation (w k v g ss eps cxX cxx : ℝ) (hw : 0 < w) (hk : 0 < k) (hv : 0 < v) (hg : 0 < g)
    (hne : 2 * v * eps ≠ 0) (hne1 : 4 * eps ≠ 0) (ess : ss = w ^ 2 + k ^ 2)
    (eeps : eps = 1 - 4 * g ^ 2 * w / (v * ss)) (ecxX : cxX = (-g) / (2 * v * eps))
    (ecxx : cxx = 1 / 4 + 1 / (4 * eps)) :
    cxx - 1 / 2 = (-2) * g * w * cxX / ss := by
  subst ecxx ecxX eeps ess
  grind

/-- The steady-state expressions ⟨xX⟩ = −g/(2ω₀ε) and ⟨x²⟩ = 1/4 + 1/(4ε) satisfy ⟨xX⟩ = −(2g/ω₀)(⟨x²⟩ − 1/4). -/
theorem cross_correlation_in_terms_of_variance (w k v g ss eps cxX cxx : ℝ) (hw : 0 < w) (hk : 0 < k) (hv : 0 < v) (hg : 0 < g)
    (hne : 2 * v * eps ≠ 0) (hne1 : 4 * eps ≠ 0) (ess : ss = w ^ 2 + k ^ 2)
    (eeps : eps = 1 - 4 * g ^ 2 * w / (v * ss)) (ecxX : cxX = (-g) / (2 * v * eps))
    (ecxx : cxx = 1 / 4 + 1 / (4 * eps)) :
    cxX = (-2) * g * (cxx - 1 / 4) / v := by
  subst ecxx ecxX eeps ess
  field_simp
  ring

/-- The strength κs/ω² of the noise on the slow coordinate equals 2γT_eff, with friction coefficient γ = 2κ/ω and effective temperature T_eff = s/(4ω). -/
theorem slow_noise_strength_eq_twice_friction_mul_temperature (w k ss Tsym : ℝ) (hw : 0 < w) (hk : 0 < k) (ess : ss = w ^ 2 + k ^ 2)
    (eTsym : Tsym = ss / (4 * w)) :
    k * ss / w ^ 2 = 2 * (2 * k / w) * Tsym := by
  subst eTsym ess
  ring

/-- The difference between the fourth powers of the forward field x + xq/2 and the backward field x − xq/2 equals 4x³·xq + x·xq³. -/
theorem quartic_branch_difference (x xq : ℝ) :
    (x + xq / 2) ^ 4 - (x - xq / 2) ^ 4 = 4 * x ^ 3 * xq + x * xq ^ 3 := by
  ring

end OpenDickeModelAlgebraicStepsFor
